import Mathlib

/-!
# Plasmons and static polarisability of a metal sphere with a surface dipole layer

A metal sphere of radius Rr in vacuum is modelled, in linear response without retardation, as an undamped Drude fluid with plasma frequency wp, covered by a sheet of radial dipole oscillators with frequency Om, driven by the field just outside. Their coupling length dd equals the static centroid of the induced charge, measured outward from the surface. For multipole order l, wl2 = wp²·l/(2l+1) is the squared plasmon frequency without the sheet, gl = (l+1)·dd/Rr is the dimensionless coupling, and Sq = wl2 + Om²·(1 − gl·l/(2l+1)).

Two results of this model are taken as premises. Without friction, the mode frequencies ω are the roots of the mode polynomial ω⁴ − Sq·ω² + (1 − gl)·wl2·Om². The static polarisability, defined as the dipole moment divided by 4πε₀ times the applied uniform field, is Rr³·(1 + dd/Rr)/(1 − 2·dd/Rr).
-/

open Real

namespace PlasmonsAndStaticPolarisabilityOfA

/-- At ω² = wl2, the squared plasmon frequency without the dipole sheet, the mode polynomial takes the value −gl·wl2·Om²·(l+1)/(2l+1). -/
theorem mode_polynomial_at_uncoupled_plasmon_frequency (Rr wp Om dd l gl wl2 Sq : ℝ) (hRr : 0 < Rr) (hwp : 0 < wp) (hOm : 0 < Om) (hdd : 0 < dd)
    (hl : 0 < l) (egl : gl = (l + 1) * dd / Rr) (ewl2 : wl2 = wp ^ 2 * l / (2 * l + 1))
    (eSq : Sq = wl2 + Om ^ 2 * (1 - gl * l / (2 * l + 1))) :
    wl2 ^ 2 - Sq * wl2 + (1 - gl) * wl2 * Om ^ 2 = (-gl) * wl2 * Om ^ 2 * (l + 1) / (2 * l + 1) := by
  subst eSq ewl2 egl
  field_simp
  ring

/-- At fixed radius Rr, the derivative of the static polarisability with respect to the coupling length dd equals 3·Rr² at dd = 0. -/
theorem static_polarisability_slope_at_zero_coupling_length (Rr : ℝ) (hRr : 0 < Rr) (hne : 1 - 2 * 0 / Rr ≠ 0) :
    deriv (fun dd ↦ Rr ^ 3 * (1 + dd / Rr) / (1 - 2 * dd / Rr)) 0 = 3 * Rr ^ 2 := by
  have hder : HasDerivAt (fun dd ↦ Rr ^ 3 * (1 + dd / Rr) / (1 - 2 * dd / Rr)) _ 0 :=
    ((((hasDerivAt_id' _).div_const Rr).const_add 1).const_mul (Rr ^ 3)).fun_div ((((hasDerivAt_id' _).const_mul 2).div_const Rr).const_sub 1) (by positivity)
  rw [hder.deriv]
  grind

end PlasmonsAndStaticPolarisabilityOfA
